import Mathlib

/-!
# X-ray reflectivity of a graded SiGe layer on Si: derivatives of the two oscillating terms

A silicon–germanium layer of thickness d on silicon has relative electron density 1 + γz/d at depth z, returning abruptly to the substrate value 1 at z = d. Assume sharp boundaries, no absorption and a reflected amplitude of first order in the density. The specular X-ray reflectivity, divided by that of the bare sharp substrate, is then y = 1 − 2γP(X) + γ²N(X), with

P(X) = cos X − (sin X)/X,
N(X) = 1 − 2(sin X)/X + 2(1 − cos X)/X².

The variable X = qd is the dimensionless product of the wave-vector transfer q and the thickness d, and is taken positive. The derivatives P′ and N′ with respect to X enter the sensitivity of the reflectivity to thickness, ∂y/∂d = q(−2γP′ + γ²N′). The theorems compute these two derivatives.
-/

open Real

namespace XRayReflectivityOfAGraded

/-- For X > 0, the function P(X) = cos X − (sin X)/X, which multiplies −2γ in the normalised reflectivity, has derivative P′(X) = −sin X − (cos X)/X + (sin X)/X². -/
theorem deriv_linear_reflectivity_term (X : ℝ) (hX : 0 < X) :
    deriv (fun X ↦ cos X - sin X / X) X = (-sin X) - cos X / X + sin X / X ^ 2 := by
  have hder : HasDerivAt (fun X ↦ cos X - sin X / X) _ X :=
    (hasDerivAt_id' _).cos.fun_sub ((hasDerivAt_id' _).sin.fun_div (hasDerivAt_id' _) (by positivity))
  rw [hder.deriv]
  field_simp
  ring

/-- For X > 0, the function N(X) = 1 − 2(sin X)/X + 2(1 − cos X)/X², which multiplies γ² in the normalised reflectivity, has derivative N′(X) = −2(cos X)/X + 4(sin X)/X² − 4(1 − cos X)/X³. -/
theorem deriv_quadratic_reflectivity_term (X : ℝ) (hX : 0 < X) :
    deriv (fun X ↦ 1 - 2 * sin X / X + 2 * (1 - cos X) / X ^ 2) X = (-2) * cos X / X + 4 * sin X / X ^ 2 - 4 * (1 - cos X) / X ^ 3 := by
  have hder : HasDerivAt (fun X ↦ 1 - 2 * sin X / X + 2 * (1 - cos X) / X ^ 2) _ X :=
    ((((hasDerivAt_id' _).sin.const_mul 2).fun_div (hasDerivAt_id' _) (by positivity)).const_sub 1).fun_add ((((hasDerivAt_id' _).cos.const_sub 1).const_mul 2).fun_div ((hasDerivAt_id' _).fun_pow 2) (by positivity))
  rw [hder.deriv]
  field_simp
  ring

end XRayReflectivityOfAGraded
